import Mathlib

/-!
# Equivalent permittivity of a spherical pore lined with a thin film

An empty spherical pore is lined on the inside with a uniform film and placed in a uniform static electric field, without free charge. Seen from outside, it acts as a homogeneous sphere of the same radius. All permittivities are relative, and the empty core has permittivity 1.

The film has permittivity ep, and sg is its thickness divided by the pore radius, measured to the film's outer face. Yf is the permittivity of the equivalent sphere, given in closed form by Yf = 1 + Ks·sg·Pf/(1 − mf·sg·Pf), with Pf = 1 − sg + sg²/3 and mf = (ep − 1)/ep. The coefficient Ks = (ep − 1)(2·ep + 1)/ep is the slope of the thin-film law, which estimates Yf − 1 as Ks·sg. The symbol df stands for 1/Pf − 1 − mf·sg.
-/

open Real

namespace EquivalentPermittivityOfASphericalPore

/-- The film takes up the fraction 3·sg·Pf of the pore volume. -/
theorem film_volume_fraction (sg Pf : ℝ) (hsg : 0 < sg) (ePf : Pf = 1 - sg + sg ^ 2 / 3) :
    1 - (1 - sg) ^ 3 = 3 * sg * Pf := by
  subst ePf
  ring

/-- The relative excess of the linear estimate Ks·sg over the closed-form value of Yf − 1 equals 1/Pf − 1 − mf·sg. -/
theorem relative_excess_of_linear_estimate (sg ep Ks Pf mf Yf df : ℝ) (hsg : 0 < sg) (hep : 0 < ep) (hne : 1 - mf * sg * Pf ≠ 0)
    (hne1 : Pf ≠ 0) (hne2 : Yf - 1 ≠ 0) (eKs : Ks = (ep - 1) * (2 * ep + 1) / ep)
    (ePf : Pf = 1 - sg + sg ^ 2 / 3) (emf : mf = (ep - 1) / ep)
    (eYf : Yf = 1 + Ks * sg * Pf / (1 - mf * sg * Pf)) (edf : df = 1 / Pf - 1 - mf * sg) :
    Ks * sg / (Yf - 1) - 1 = df := by
  subst edf eYf emf ePf eKs
  grind

/-- The tangential-field part 2(ep − 1) and the normal-field part 1 − 1/ep add up to the slope Ks. -/
theorem slope_eq_tangential_add_normal (ep Ks : ℝ) (hep : 0 < ep) (eKs : Ks = (ep - 1) * (2 * ep + 1) / ep) :
    2 * (ep - 1) + (1 - 1 / ep) = Ks := by
  subst eKs
  field_simp

end EquivalentPermittivityOfASphericalPore
